import Mathlib

/-!
# Mass conservation and scaled heating terms in an ideal gas flow

An ideal gas of fixed composition and constant heat capacities flows with Newtonian viscosity and Fourier heat conduction. Its pressure p and velocity u obey Dp/Dt + G p ∇·u = (G − 1)[∇·(λ∇T) + Φ], where λ is the conductivity, T the temperature and Φ the viscous heating per unit volume.

In the first theorem, x is scaled position, t scaled time and a a positive constant; the density is exp(−x/(1 + a t))/(1 + a t) and the velocity a x/(1 + a t).

In the others, G is the heat capacity ratio c_p/c_v and Rg the gas constant per unit mass, so c_p = G Rg/(G − 1). Reference values are rr (density), Tr (temperature), kr (conductivity), mur (viscosity) and pr = rr Rg Tr (pressure). U is the velocity scale, L the length scale, Pe = rr c_p U L/kr the Péclet number, ReN = rr U L/mur the Reynolds number, and epsr = rr U²/pr.
-/

open Real

namespace MassConservationAndScaledHeatingTerms

/-- For the given density and velocity, the time derivative of the density and the x-derivative of the mass flux add up to zero. The pair thus satisfies one-dimensional mass conservation. -/
theorem exponential_density_with_linear_velocity_conserves_mass (x t a : ℝ) (hx : 0 < x) (ht : 0 < t) (ha : 0 < a) :
    deriv (fun t ↦ exp ((-x) / (1 + a * t)) / (1 + a * t)) t + deriv (fun x ↦ exp ((-x) / (1 + a * t)) / (1 + a * t) * (a * x / (1 + a * t))) x = 0 := by
  have hder1 : HasDerivAt (fun t ↦ exp ((-x) / (1 + a * t)) / (1 + a * t)) _ t :=
    ((hasDerivAt_const _ (-x)).fun_div (((hasDerivAt_id' _).const_mul a).const_add 1) (by positivity)).exp.fun_div (((hasDerivAt_id' _).const_mul a).const_add 1) (by positivity)
  have hder2 : HasDerivAt (fun x ↦ exp ((-x) / (1 + a * t)) / (1 + a * t) * (a * x / (1 + a * t))) _ x :=
    (((hasDerivAt_id' _).fun_neg.div_const (1 + a * t)).exp.div_const (1 + a * t)).fun_mul (((hasDerivAt_id' _).const_mul a).div_const (1 + a * t))
  rw [hder1.deriv, hder2.deriv]
  field_simp
  ring

/-- The coefficient of the conduction term in the pressure equation, divided by the pressure-rate scale pr U/L, equals the heat capacity ratio divided by the Péclet number. -/
theorem scaled_conduction_coefficient_eq_heat_capacity_ratio_div_peclet (Rg G rr Tr U L kr Pe pr : ℝ) (hRg : 0 < Rg) (hG : 0 < G) (hrr : 0 < rr) (hTr : 0 < Tr)
    (hU : 0 < U) (hL : 0 < L) (hkr : 0 < kr) (hne : G - 1 ≠ 0) (hne1 : Pe ≠ 0)
    (ePe : Pe = rr * (G * Rg / (G - 1)) * U * L / kr) (epr : pr = rr * Rg * Tr) :
    (G - 1) * kr * Tr / L ^ 2 / (pr * U / L) = G / Pe := by
  subst epr ePe
  field_simp

/-- The coefficient of the viscous heating term in the pressure equation, divided by the pressure-rate scale pr U/L, equals (G − 1) epsr divided by the Reynolds number. -/
theorem scaled_viscous_coefficient_eq_gamma_sub_one_mul_epsilon_div_reynolds (Rg G rr Tr U L mur ReN pr epsr : ℝ) (hRg : 0 < Rg) (hG : 0 < G) (hrr : 0 < rr)
    (hTr : 0 < Tr) (hU : 0 < U) (hL : 0 < L) (hmur : 0 < mur) (eReN : ReN = rr * U * L / mur)
    (epr : pr = rr * Rg * Tr) (eepsr : epsr = rr * U ^ 2 / pr) :
    (G - 1) * mur * U ^ 2 / L ^ 2 / (pr * U / L) = (G - 1) * epsr / ReN := by
  subst eepsr epr eReN
  field_simp

end MassConservationAndScaledHeatingTerms
